import Mathlib

/-!
# Sensitivity of an inferred excess optical path in laser ranging

A laser with a Lorentzian linewidth feeds a frequency-modulated ranging circuit, whose target arm contains a fixed excess optical path in addition to the way to the target and back. The beat has a narrow coherent peak, which holds a fraction F of the beat power. In the model used here, −ln F is proportional to twice the target distance plus the excess path. Two readings at different distances then give the excess path as 2(B·Y1 − A·Y2)/(Y2 − Y1). Here A and B are the one-way target distances of the first and second reading, and Y1 and Y2 are the values of −ln F at these distances. All four quantities are positive, and Y1 and Y2 differ.
-/

open Real

namespace SensitivityOfAnInferredExcessOptical

/-- The derivative of the inferred excess path with respect to Y1, with Y2 and both target distances held fixed, is 2(B − A)·Y2/(Y2 − Y1)². -/
theorem deriv_excess_path_wrt_first_neg_log_fraction (Y1 Y2 A B : ℝ) (hY1 : 0 < Y1) (hY2 : 0 < Y2) (hA : 0 < A) (hB : 0 < B)
    (hne : Y2 - Y1 ≠ 0) (hne1 : (Y2 - Y1) ^ 2 ≠ 0) :
    deriv (fun Y1 ↦ 2 * (B * Y1 - A * Y2) / (Y2 - Y1)) Y1 = 2 * (B - A) * Y2 / (Y2 - Y1) ^ 2 := by
  have hder : HasDerivAt (fun Y1 ↦ 2 * (B * Y1 - A * Y2) / (Y2 - Y1)) _ Y1 :=
    ((((hasDerivAt_id' _).const_mul B).sub_const (A * Y2)).const_mul 2).fun_div ((hasDerivAt_id' _).const_sub Y2) hne
  rw [hder.deriv]
  ring

/-- The derivative of the inferred excess path with respect to Y2, with Y1 and both target distances held fixed, is −2(B − A)·Y1/(Y2 − Y1)². -/
theorem deriv_excess_path_wrt_second_neg_log_fraction (Y1 Y2 A B : ℝ) (hY1 : 0 < Y1) (hY2 : 0 < Y2) (hA : 0 < A) (hB : 0 < B)
    (hne : Y2 - Y1 ≠ 0) (hne1 : (Y2 - Y1) ^ 2 ≠ 0) :
    deriv (fun Y2 ↦ 2 * (B * Y1 - A * Y2) / (Y2 - Y1)) Y2 = (-2) * (B - A) * Y1 / (Y2 - Y1) ^ 2 := by
  have hder : HasDerivAt (fun Y2 ↦ 2 * (B * Y1 - A * Y2) / (Y2 - Y1)) _ Y2 :=
    ((((hasDerivAt_id' _).const_mul A).const_sub (B * Y1)).const_mul 2).fun_div ((hasDerivAt_id' _).sub_const Y1) hne
  rw [hder.deriv]
  ring

end SensitivityOfAnInferredExcessOptical
